import Mathlib

/-!
# Midpoint path and phase of a three-pulse atom interferometer in a gravity gradient

An atom of mass m moves along the upward axis z with downward acceleration gs − kap²·z: gs is the acceleration at z = 0 and kap² the gravity gradient. Instantaneous π/2, π and π/2 pulses of upward-travelling light of wave number ks act at times 0, Ts and 2Ts. The path midway between the two classical arms is

z̄(t) = gs/kap² + (zs − gs/kap²)·cosh(kap·t) + vs·sinh(kap·t)/kap,

where zs is the initial mean height and vs is the initial mean velocity plus half the recoil velocity, ħ·ks/(2m). Apart from the laser phases, the interferometer phase is ks·[z̄(0) − 2z̄(Ts) + z̄(2Ts)], with closed form phis. The symbol tausq stands for 4·sinh²(kap·Ts/2)/kap², an effective squared pulse separation. The formulas for path and phase are taken as given; kap, gs, ks and Ts are positive.
-/

open Real

namespace MidpointPathAndPhaseOfA

/-- At time 0 the expression for the midpoint path z̄ equals the initial height zs. -/
theorem midpoint_path_starts_at_initial_height (kap gs zs vs : ℝ) (hkap : 0 < kap) (hgs : 0 < gs) :
    gs / kap ^ 2 + (zs - gs / kap ^ 2) * cosh (kap * 0) + vs * sinh (kap * 0) / kap = zs := by
  norm_num

/-- The closed-form phase phis = ks·tausq·[(kap²·zs − gs)·cosh(kap·Ts) + kap·vs·sinh(kap·Ts)] equals −ks·tausq times gs − kap²·z̄(Ts), the downward acceleration on the midpoint path at the middle pulse. -/
theorem phase_in_terms_of_acceleration_at_middle_pulse (Ts ks kap gs zs vs tausq phis : ℝ) (hTs : 0 < Ts) (hks : 0 < ks) (hkap : 0 < kap)
    (hgs : 0 < gs) (etausq : tausq = 4 * (sinh (kap * Ts / 2)) ^ 2 / kap ^ 2)
    (ephis : phis = ks * tausq * ((kap ^ 2 * zs - gs) * cosh (kap * Ts) + kap * vs * sinh (kap * Ts))) :
    (-ks) * tausq * (gs - kap ^ 2 * (gs / kap ^ 2 + (zs - gs / kap ^ 2) * cosh (kap * Ts) + vs * sinh (kap * Ts) / kap)) = phis := by
  subst ephis etausq
  field_simp
  ring

end MidpointPathAndPhaseOfA
